import Mathlib

/-!
# Mass dispersity of a statistically protected calix[4]resorcinarene

A core molecule of mass A has n phenolic sites (eight in C-methylcalix[4]resorcinarene). Each site is protected independently with probability y, and each protected site adds the net mass B. Isotopic spread is ignored, and only these molecules are counted. The number of protecting groups per molecule is then binomial, with mean ny and variance ny(1 − y). The number-average mass is Mₙ = A + nyB, the fully protected molecule has mass A + nB, and the dispersity (weight-average over number-average mass) is D = 1 + ny(1 − y)B²/(A + nyB)².

The last theorem drops independence. An all-or-none blend contains fully protected molecules in number fraction y and otherwise bare cores. It is mixed, in number fraction u, with the binomial batch of the same y. All variables are taken as positive reals.
-/

open Real

namespace MassDispersityOfAStatisticallyProtected

/-- At fixed A, B and n, the derivative of the dispersity with respect to the protection probability y is nB²[(1 − 2y)(A + nyB) − 2nBy(1 − y)]/(A + nyB)³. -/
theorem dispersity_deriv_quotient_form (y A B n : ℝ) (hy : 0 < y) (hA : 0 < A) (hB : 0 < B) (hn : 0 < n) :
    deriv (fun y ↦ 1 + n * y * (1 - y) * B ^ 2 / (A + n * y * B) ^ 2) y = n * B ^ 2 * ((1 - 2 * y) * (A + n * y * B) - 2 * n * B * y * (1 - y)) / (A + n * y * B) ^ 3 := by
  have hder : HasDerivAt (fun y ↦ 1 + n * y * (1 - y) * B ^ 2 / (A + n * y * B) ^ 2) _ y :=
    (((((hasDerivAt_id' _).const_mul n).fun_mul ((hasDerivAt_id' _).const_sub 1)).mul_const (B ^ 2)).fun_div (((((hasDerivAt_id' _).const_mul n).mul_const B).const_add A).fun_pow 2) (by positivity)).const_add 1
  rw [hder.deriv]
  field_simp
  ring

/-- The derivative of the dispersity with respect to y equals nB²[A − (2A + nB)y]/(A + nyB)³, whose numerator is linear in y. -/
theorem dispersity_deriv_linear_numerator (y A B n : ℝ) (hy : 0 < y) (hA : 0 < A) (hB : 0 < B) (hn : 0 < n) :
    deriv (fun y ↦ 1 + n * y * (1 - y) * B ^ 2 / (A + n * y * B) ^ 2) y = n * B ^ 2 * (A - (2 * A + n * B) * y) / (A + n * y * B) ^ 3 := by
  have hder : HasDerivAt (fun y ↦ 1 + n * y * (1 - y) * B ^ 2 / (A + n * y * B) ^ 2) _ y :=
    (((((hasDerivAt_id' _).const_mul n).fun_mul ((hasDerivAt_id' _).const_sub 1)).mul_const (B ^ 2)).fun_div (((((hasDerivAt_id' _).const_mul n).mul_const B).const_add A).fun_pow 2) (by positivity)).const_add 1
  rw [hder.deriv]
  field_simp
  ring

/-- At y = A/(2A + nB), where the derivative of the dispersity vanishes, the number-average mass is 2A(A + nB)/(2A + nB), the harmonic mean of the masses of the bare core and the fully protected molecule. -/
theorem number_average_mass_at_stationary_point (A B n : ℝ) (hA : 0 < A) (hB : 0 < B) (hn : 0 < n) :
    A + n * (A / (2 * A + n * B)) * B = 2 * A * (A + n * B) / (2 * A + n * B) := by
  field_simp
  ring

/-- At y = A/(2A + nB), the dispersity equals 1 + nB²/(4A(A + nB)). -/
theorem dispersity_at_stationary_point (A B n : ℝ) (hA : 0 < A) (hB : 0 < B) (hn : 0 < n) :
    1 + n * (A / (2 * A + n * B)) * (1 - A / (2 * A + n * B)) * B ^ 2 / (A + n * (A / (2 * A + n * B)) * B) ^ 2 = 1 + n * B ^ 2 / (4 * A * (A + n * B)) := by
  field_simp
  ring

/-- The variances of the number of protecting groups in the all-or-none blend, n²y(1 − y), and in the binomial batch, ny(1 − y), weighted by u and 1 − u, add up to the binomial variance times 1 + (n − 1)u. -/
theorem weighted_sum_of_all_or_none_and_binomial_variances (y u n : ℝ) (hy : 0 < y) (hu : 0 < u) (hn : 0 < n) :
    u * n ^ 2 * y * (1 - y) + (1 - u) * n * y * (1 - y) = n * y * (1 - y) * (1 + (n - 1) * u) := by
  ring

end MassDispersityOfAStatisticallyProtected
